import Mathlib

/-!
# Excess Gibbs energy and the Gibbs–Duhem relation in a model of liquid Cu–Zn

A copper–zinc melt contains the amounts nC of copper and nZ of zinc, in total n. Its excess Gibbs energy, relative to ideal mixing of the pure liquids at the temperature and pressure of the melt, is taken to be (nC·nZ/n)·w with w = hs − ss·T + vs·P. Here T is the temperature, P is the pressure of the melt minus a fixed reference pressure, and hs, ss and vs are constants, all taken as positive. The mole fraction of zinc is x, that of copper 1 − x. In this model the activity coefficients γ of zinc and copper have the logarithms w·(1 − x)²/(RT) and w·x²/(RT), where R is the gas constant.
-/

open Real

namespace ExcessGibbsEnergyAndTheGibbs

/-- The derivative of the model's excess Gibbs energy with respect to the amount of zinc, at fixed amount of copper, temperature and pressure, is the squared mole fraction of copper times w. -/
theorem deriv_excess_gibbs_wrt_zinc_amount (T P nC nZ hs ss vs n : ℝ) (hT : 0 < T) (hP : 0 < P) (hnC : 0 < nC) (hnZ : 0 < nZ)
    (hhs : 0 < hs) (hss : 0 < ss) (hvs : 0 < vs) (en : n = nC + nZ) :
    deriv (fun nZ ↦ nC * nZ / (nC + nZ) * (hs - ss * T + vs * P)) nZ = (nC / n) ^ 2 * (hs - ss * T + vs * P) := by
  subst en
  have hder : HasDerivAt (fun nZ ↦ nC * nZ / (nC + nZ) * (hs - ss * T + vs * P)) _ nZ :=
    (((hasDerivAt_id' _).const_mul nC).fun_div ((hasDerivAt_id' _).const_add nC) (by positivity)).mul_const (hs - ss * T + vs * P)
  rw [hder.deriv]
  field_simp
  ring

/-- The mole fraction of zinc times the x-derivative of (1 − x)² equals minus the mole fraction of copper times the x-derivative of x². This is the Gibbs–Duhem relation between the model's two ln γ at fixed temperature and pressure, without their common factor w/(RT). -/
theorem gibbs_duhem_zinc_copper (x : ℝ) (hx : 0 < x) :
    x * deriv (fun x ↦ (1 - x) ^ 2) x = (-(1 - x)) * deriv (fun x ↦ x ^ 2) x := by
  have hder1 : HasDerivAt (fun x ↦ (1 - x) ^ 2) _ x :=
    ((hasDerivAt_id' _).const_sub 1).fun_pow 2
  have hder2 : HasDerivAt (fun x ↦ x ^ 2) _ x :=
    (hasDerivAt_id' _).fun_pow 2
  rw [hder1.deriv, hder2.deriv]
  ring

end ExcessGibbsEnergyAndTheGibbs
